import Mathlib

/-!
# Voltage profile and pole phase of a driven and loaded distributed RC line

A uniform, initially uncharged wire has length L, total resistance R and total capacitance C, with no inductance or leakage. A voltage source drives it through a resistance aR, and a capacitance bC loads its far end. The scaled position xi = z/L runs from 0 (driver) to 1 (load), and q² = sRC, where s is the Laplace variable. The transformed voltage, divided by its far-end value, is φ(xi) = cosh(q(1−xi)) + bq·sinh(q(1−xi)); φ′ is its derivative with respect to xi. The transfer function from source to far end is 1/Dq. Its poles lie at s = −x²/(RC), where x > 0 makes the phase θ(x) = x + arctan(ax) + arctan(bx) an odd multiple of π/2. The theorems take a, b, q and x real and positive.
-/

open Real

namespace VoltageProfileAndPolePhaseOf

/-- At the load, xi = 1, the voltage profile has the slope φ′(1) = −bq². -/
theorem voltage_profile_slope_at_load (b q : ℝ) (hb : 0 < b) (hq : 0 < q) :
    deriv (fun xi ↦ cosh (q * (1 - xi)) + b * q * sinh (q * (1 - xi))) 1 = (-b) * q ^ 2 := by
  have hder : HasDerivAt (fun xi ↦ cosh (q * (1 - xi)) + b * q * sinh (q * (1 - xi))) _ 1 :=
    (((hasDerivAt_id' _).const_sub 1).const_mul q).cosh.fun_add ((((hasDerivAt_id' _).const_sub 1).const_mul q).sinh.const_mul (b * q))
  rw [hder.deriv]
  simp
  ring

/-- At the driver, xi = 0, the voltage profile has the slope φ′(0) = −q sinh q − bq² cosh q. -/
theorem voltage_profile_slope_at_driver (b q : ℝ) (hb : 0 < b) (hq : 0 < q) :
    deriv (fun xi ↦ cosh (q * (1 - xi)) + b * q * sinh (q * (1 - xi))) 0 = (-q) * sinh q - b * q ^ 2 * cosh q := by
  have hder : HasDerivAt (fun xi ↦ cosh (q * (1 - xi)) + b * q * sinh (q * (1 - xi))) _ 0 :=
    (((hasDerivAt_id' _).const_sub 1).const_mul q).cosh.fun_add ((((hasDerivAt_id' _).const_sub 1).const_mul q).sinh.const_mul (b * q))
  rw [hder.deriv]
  ring

/-- The combination φ(0) − aφ′(0) from the driver's end condition equals Dq = (1 + abq²) cosh q + (a + b)q sinh q, the denominator of the transfer function. -/
theorem driver_end_combination_eq_transfer_denominator (a b q Dq : ℝ) (ha : 0 < a) (hb : 0 < b) (hq : 0 < q)
    (eDq : Dq = (1 + a * b * q ^ 2) * cosh q + (a + b) * q * sinh q) :
    cosh (q * (1 - 0)) + b * q * sinh (q * (1 - 0)) - a * deriv (fun xi ↦ cosh (q * (1 - xi)) + b * q * sinh (q * (1 - xi))) 0 = Dq := by
  subst eDq
  have hder : HasDerivAt (fun xi ↦ cosh (q * (1 - xi)) + b * q * sinh (q * (1 - xi))) _ 0 :=
    (((hasDerivAt_id' _).const_sub 1).const_mul q).cosh.fun_add ((((hasDerivAt_id' _).const_sub 1).const_mul q).sinh.const_mul (b * q))
  rw [hder.deriv]
  ring

/-- The phase θ(x) = x + arctan(ax) + arctan(bx) has the derivative dθ/dx = 1 + a/(1 + a²x²) + b/(1 + b²x²). -/
theorem pole_phase_slope (x a b : ℝ) (hx : 0 < x) (ha : 0 < a) (hb : 0 < b) :
    deriv (fun x ↦ x + arctan (a * x) + arctan (b * x)) x = 1 + a / (1 + a ^ 2 * x ^ 2) + b / (1 + b ^ 2 * x ^ 2) := by
  have hder : HasDerivAt (fun x ↦ x + arctan (a * x) + arctan (b * x)) _ x :=
    ((hasDerivAt_id' _).fun_add ((hasDerivAt_id' _).const_mul a).arctan).fun_add ((hasDerivAt_id' _).const_mul b).arctan
  rw [hder.deriv]
  ring

end VoltageProfileAndPolePhaseOf
